import Mathlib

/-!
# Kinetic correlation energy of the uniform electron gas for a logarithmic model

Consider a spin-unpolarised uniform electron gas of density n = 3/(4πrₛ³), in Hartree atomic units. Its correlation energy per electron is assumed to have the model form ε_c(rₛ) = −(c₀/2)·L(rₛ), with L(rₛ) = ln(1 + b/rₛ + b/rₛ²), c₀ = (1 − ln 2)/π² and b > 0. Scaling the density by γ³ sends rₛ to rₛ/γ. The scaling relation for the kinetic correlation energy per electron, t_c = −ε_c(rₛ) + dε_c(rₛ/γ)/dγ at γ = 1, is taken as a premise.

The theorems are stated for L, without the constant factor −c₀/2. In them, r and x both stand for the density parameter rₛ (x also serves as the differentiation variable), g is the scaling factor γ, bb is the model parameter b, and Lg is the value L(rₛ).
-/

open Real

namespace KineticCorrelationEnergyOfTheUniform

/-- For the model logarithm L, −L(rₛ) plus the derivative of L(rₛ/γ) with respect to γ at γ = 1 equals −d(rₛL)/drₛ. Multiplied by −c₀/2, this turns the scaling expression for t_c into −d(rₛε_c)/drₛ. -/
theorem model_scaling_expression_eq_neg_rs_derivative (r bb : ℝ) (hr : 0 < r) (hbb : 0 < bb) :
    (-log (1 + bb / r + bb / r ^ 2)) + deriv (fun g ↦ log (1 + bb / (r / g) + bb / (r / g) ^ 2)) 1 = -deriv (fun x ↦ x * log (1 + bb / x + bb / x ^ 2)) r := by
  have hder1 : HasDerivAt (fun g ↦ log (1 + bb / (r / g) + bb / (r / g) ^ 2)) _ 1 :=
    ((((hasDerivAt_const _ bb).fun_div ((hasDerivAt_const _ r).fun_div (hasDerivAt_id' _) (by positivity)) (by positivity)).const_add 1).fun_add ((hasDerivAt_const _ bb).fun_div (((hasDerivAt_const _ r).fun_div (hasDerivAt_id' _) (by positivity)).fun_pow 2) (by positivity))).log (by positivity)
  have hder2 : HasDerivAt (fun x ↦ x * log (1 + bb / x + bb / x ^ 2)) _ r :=
    (hasDerivAt_id' _).fun_mul (((((hasDerivAt_const _ bb).fun_div (hasDerivAt_id' _) (by positivity)).const_add 1).fun_add ((hasDerivAt_const _ bb).fun_div ((hasDerivAt_id' _).fun_pow 2) (by positivity))).log (by positivity))
  rw [hder1.deriv, hder2.deriv]
  ring

/-- The derivative of rₛL(rₛ) with respect to rₛ is L(rₛ) − b(rₛ + 2)/(rₛ² + b·rₛ + b). Multiplied by c₀/2, this is the closed form of the model's kinetic correlation energy per electron, t_c = −d(rₛε_c)/drₛ. -/
theorem deriv_rs_mul_model_log_closed_form (x bb Lg : ℝ) (hx : 0 < x) (hbb : 0 < bb) (eLg : Lg = log (1 + bb / x + bb / x ^ 2)) :
    deriv (fun x ↦ x * log (1 + bb / x + bb / x ^ 2)) x = Lg - bb * (x + 2) / (x ^ 2 + bb * x + bb) := by
  subst eLg
  have hder : HasDerivAt (fun x ↦ x * log (1 + bb / x + bb / x ^ 2)) _ x :=
    (hasDerivAt_id' _).fun_mul (((((hasDerivAt_const _ bb).fun_div (hasDerivAt_id' _) (by positivity)).const_add 1).fun_add ((hasDerivAt_const _ bb).fun_div ((hasDerivAt_id' _).fun_pow 2) (by positivity))).log (by positivity))
  rw [hder.deriv]
  field_simp
  ring

end KineticCorrelationEnergyOfTheUniform
